import Mathlib

/-!
# Etching of a silicon ridge and hollow near {111}

A silicon surface near {111} etches at a normal rate that depends on orientation alone. In cross-section, x lies in the {111} plane and z points along its normal into the silicon; the front is z = h. The model assumes that at fixed x the front advances along z at the rate a + b·p², where p = −∂h/∂x is the tangent of the angle th between the front normal and the z axis. The coefficients a and b are positive, and u = p². The time is tt. The front starts as a ridge of silicon, h = k·x²/2, or as a hollow, h = −k·x²/2, with k > 0. Rth is the normal etch rate at the angle th, and Px and Pz are the x and z components of the unit normal divided by Rth, which trace the polar plot of the reciprocal rate.
-/

open Real

namespace EtchingOfASiliconRidgeAnd

/-- The derivative of the normal etch rate (a + b·u)/√(1 + u) with respect to the squared slope u is (2b − a + b·u)/(2(1 + u)^(3/2)). -/
theorem deriv_normal_rate_wrt_slope_squared (a b u : ℝ) (ha : 0 < a) (hb : 0 < b) (hu : 0 < u) :
    deriv (fun u ↦ (a + b * u) / √(1 + u)) u = (2 * b - a + b * u) / (2 * (√(1 + u)) ^ 3) := by
  have hder : HasDerivAt (fun u ↦ (a + b * u) / √(1 + u)) _ u :=
    (((hasDerivAt_id' _).const_mul b).const_add a).fun_div (((hasDerivAt_id' _).const_add 1).sqrt (by positivity)) (by positivity)
  rw [hder.deriv]
  field_simp
  rw [Real.sq_sqrt (by positivity)]
  ring

/-- On the side x > 0, the parabolic ridge profile h = a·tt + k·x²/(2(1 − 2b·k·tt)) satisfies the front equation ∂h/∂t = a + b·(∂h/∂x)², wherever its denominator is nonzero. -/
theorem ridge_profile_satisfies_front_equation (a b k tt x : ℝ) (ha : 0 < a) (hb : 0 < b) (hk : 0 < k) (htt : 0 < tt) (hx : 0 < x)
    (hne : 2 * (1 - 2 * b * k * tt) ≠ 0) :
    deriv (fun tt ↦ a * tt + k * x ^ 2 / (2 * (1 - 2 * b * k * tt))) tt = a + b * (deriv (fun x ↦ a * tt + k * x ^ 2 / (2 * (1 - 2 * b * k * tt))) x) ^ 2 := by
  have hder1 : HasDerivAt (fun tt ↦ a * tt + k * x ^ 2 / (2 * (1 - 2 * b * k * tt))) _ tt :=
    ((hasDerivAt_id' _).const_mul a).fun_add ((hasDerivAt_const _ (k * x ^ 2)).fun_div ((((hasDerivAt_id' _).const_mul (2 * b * k)).const_sub 1).const_mul 2) hne)
  have hder2 : HasDerivAt (fun x ↦ a * tt + k * x ^ 2 / (2 * (1 - 2 * b * k * tt))) _ x :=
    ((((hasDerivAt_id' _).fun_pow 2).const_mul k).div_const (2 * (1 - 2 * b * k * tt))).const_add (a * tt)
  rw [hder1.deriv, hder2.deriv]
  field_simp
  ring

/-- At the position x = −p/k + 2b·p·tt, which is linear in time, the ridge profile has the slope ∂h/∂x = −p. -/
theorem ridge_slope_at_moving_position (a b k p tt : ℝ) (ha : 0 < a) (hb : 0 < b) (hk : 0 < k) (hp : 0 < p) (htt : 0 < tt)
    (hne : 2 * (1 - 2 * b * k * tt) ≠ 0) :
    deriv (fun x ↦ a * tt + k * x ^ 2 / (2 * (1 - 2 * b * k * tt))) ((-p) / k + 2 * b * p * tt) = -p := by
  have hder : HasDerivAt (fun x ↦ a * tt + k * x ^ 2 / (2 * (1 - 2 * b * k * tt))) _ ((-p) / k + 2 * b * p * tt) :=
    ((((hasDerivAt_id' _).fun_pow 2).const_mul k).div_const (2 * (1 - 2 * b * k * tt))).const_add (a * tt)
  rw [hder.deriv]
  grind

/-- At the position x = −p/k + 2b·p·tt, the z coordinate of the ridge profile is p²/(2k) + (a − b·p²)·tt, which is also linear in time. -/
theorem ridge_height_at_moving_position (a b k p tt : ℝ) (ha : 0 < a) (hb : 0 < b) (hk : 0 < k) (hp : 0 < p) (htt : 0 < tt)
    (hne : 2 * (1 - 2 * b * k * tt) ≠ 0) :
    a * tt + k * ((-p) / k + 2 * b * p * tt) ^ 2 / (2 * (1 - 2 * b * k * tt)) = p ^ 2 / (2 * k) + (a - b * p ^ 2) * tt := by
  grind

/-- For the normal rate Rth = a·cos th + b·sin² th/cos th, the point (Px, Pz) of the polar plot of the reciprocal rate lies on the ellipse a·Pz² + b·Px² = Pz. -/
theorem reciprocal_rate_plot_on_ellipse (a b th Rth Px Pz : ℝ) (ha : 0 < a) (hb : 0 < b) (hth : 0 < th) (hne : cos th ≠ 0)
    (hne1 : Rth ≠ 0) (eRth : Rth = a * cos th + b * (sin th) ^ 2 / cos th)
    (ePx : Px = sin th / Rth) (ePz : Pz = cos th / Rth) :
    a * Pz ^ 2 + b * Px ^ 2 = Pz := by
  subst ePz ePx eRth
  field_simp

/-- On the side x > 0, the parabolic hollow profile h = a·tt − k·x²/(2(1 + 2b·k·tt)) satisfies the front equation ∂h/∂t = a + b·(∂h/∂x)². -/
theorem hollow_profile_satisfies_front_equation (a b k tt x : ℝ) (ha : 0 < a) (hb : 0 < b) (hk : 0 < k) (htt : 0 < tt) (hx : 0 < x) :
    deriv (fun tt ↦ a * tt - k * x ^ 2 / (2 * (1 + 2 * b * k * tt))) tt = a + b * (deriv (fun x ↦ a * tt - k * x ^ 2 / (2 * (1 + 2 * b * k * tt))) x) ^ 2 := by
  have hder1 : HasDerivAt (fun tt ↦ a * tt - k * x ^ 2 / (2 * (1 + 2 * b * k * tt))) _ tt :=
    ((hasDerivAt_id' _).const_mul a).fun_sub ((hasDerivAt_const _ (k * x ^ 2)).fun_div ((((hasDerivAt_id' _).const_mul (2 * b * k)).const_add 1).const_mul 2) (by positivity))
  have hder2 : HasDerivAt (fun x ↦ a * tt - k * x ^ 2 / (2 * (1 + 2 * b * k * tt))) _ x :=
    ((((hasDerivAt_id' _).fun_pow 2).const_mul k).div_const (2 * (1 + 2 * b * k * tt))).const_sub (a * tt)
  rw [hder1.deriv, hder2.deriv]
  field_simp
  ring

end EtchingOfASiliconRidgeAnd
